import Mathlib

/-!
# Fall-off in the unimolecular splitting of N₂F₄ in N₂

Dilute N₂F₄ (A) splits in N₂ (M) by activation A + M → A* + M, deactivation A* + M → A + M, and decay A* → 2 NF₂. The positive rate constants of these steps are a1 = k₁, am = k₋₁ and a2 = k₂. Temperature is uniform, the N₂ number density [M] is constant, and recombination is left out. With the energized molecule A* in a steady state, the rate coefficient defined by −d[A]/dt = k_uni[A] is k_uni = k₁k₂[M]/(k₋₁[M] + k₂). The theorems take this rate law as given. Its low-density limit is the first-order law k₁[M], and its high-density plateau is k∞ = k₁k₂/k₋₁. The variable w = k₋₁[M]/k₂ > 0 is the reduced density, so k_uni/k∞ = w/(1 + w) and k₁[M]/k∞ = w. The function log is the natural logarithm.
-/

open Real

namespace FallOffInTheUnimolecularSplitting

/-- At the density [M] = k₂/k₋₁, the steady-state rate coefficient equals half the plateau value k₁k₂/k₋₁. -/
theorem rate_coefficient_is_half_plateau_at_half_density (a1 am a2 : ℝ) (ha1 : 0 < a1) (ham : 0 < am) (ha2 : 0 < a2) :
    a1 * a2 * (a2 / am) / (am * (a2 / am) + a2) = a1 * a2 / am / 2 := by
  field_simp
  ring

/-- The corrected low-density form w(1 − w) of k_uni/k∞, divided by the steady-state form w/(1 + w), equals 1 − w². It is thus too low by the fraction w². -/
theorem corrected_low_density_law_relative_error (w : ℝ) (hw : 0 < w) :
    w * (1 - w) / (w / (1 + w)) = 1 - w ^ 2 := by
  field_simp
  ring

/-- The corrected high-density form 1 − 1/w of k_uni/k∞, divided by the steady-state form w/(1 + w), equals 1 − 1/w². It is thus too low by the fraction 1/w². -/
theorem corrected_high_density_law_relative_error (w : ℝ) (hw : 0 < w) :
    (1 - 1 / w) / (w / (1 + w)) = 1 - 1 / w ^ 2 := by
  field_simp
  ring

/-- The local reaction order in M, written as w times the derivative of ln(w/(1 + w)) with respect to w, equals 1/(1 + w). -/
theorem local_reaction_order_in_collision_partner (w : ℝ) (hw : 0 < w) :
    w * deriv (fun w ↦ log (w / (1 + w))) w = 1 / (1 + w) := by
  have hder : HasDerivAt (fun w ↦ log (w / (1 + w))) _ w :=
    ((hasDerivAt_id' _).fun_div ((hasDerivAt_id' _).const_add 1) (by positivity)).log (by positivity)
  rw [hder.deriv]
  field_simp
  ring

end FallOffInTheUnimolecularSplitting
